# Powers of the tight-binding transfer matrix in Chebyshev polynomials

Diagonalising the transfer matrix of a uniform tight-binding chain with one orbital per site and nearest-neighbour hopping fails at the band edges, where its two eigenvalues merge and only one independent eigenvector remains. Chebyshev polynomials give the powers of this matrix at every energy, without diagonalisation.

```lean
import Mathlib

open Polynomial Matrix

namespace ChebyshevTransferMatrix

variable {R : Type*} [CommRing R]

/-- The value at `x` of the Chebyshev polynomial of the second kind with integer index `k`. -/
noncomputable def chebU (x : R) (k : ℤ) : R := (Chebyshev.U R k).eval x

/-- The transfer matrix of a uniform chain with energy `2x` in units of the hopping. -/
def transfer (x : R) : Matrix (Fin 2) (Fin 2) R := !![2 * x, -1; 1, 0]

/-- The stationary equation of a uniform tight-binding chain: the amplitudes on the two
neighbours of a site add up to `2x` times the amplitude on the site. -/
def IsStationary (x : R) (ψ : ℕ → R) : Prop :=
  ∀ n, ψ (n + 2) + ψ n = 2 * x * ψ (n + 1)

/-- The three-term recurrence of the Chebyshev values. -/
theorem chebU_rec (x : R) (k : ℤ) :
    chebU x k = 2 * x * chebU x (k - 1) - chebU x (k - 2) := by
  have h := congrArg (Polynomial.eval x) (Chebyshev.U_eq R k)
  simpa [chebU] using h

/-- The transfer matrix across `n` sites has Chebyshev values of the second kind as entries. -/
theorem transfer_pow (x : R) (n : ℕ) :
    transfer x ^ n = !![chebU x n, -chebU x ((n : ℤ) - 1);
      chebU x ((n : ℤ) - 1), -chebU x ((n : ℤ) - 2)] := by
  induction n with
  | zero =>
    ext i j
    fin_cases i <;> fin_cases j <;> simp [chebU]
  | succ n ih =>
    -- one more site: the recurrence gives the new top row, and the old top row moves down
    have h1 := chebU_rec x ((n : ℤ) + 1)
    have h2 := chebU_rec x (n : ℤ)
    rw [show (n : ℤ) + 1 - 1 = n by omega, show (n : ℤ) + 1 - 2 = n - 1 by omega] at h1
    rw [pow_succ', ih, transfer, Matrix.mul_fin_two,
      show ((n + 1 : ℕ) : ℤ) - 1 = n by omega,
      show ((n + 1 : ℕ) : ℤ) - 2 = n - 1 by omega,
      show ((n + 1 : ℕ) : ℤ) = n + 1 by omega]
    ext i j
    fin_cases i <;> fin_cases j
    · show 2 * x * chebU x n + -1 * chebU x ((n : ℤ) - 1) = chebU x ((n : ℤ) + 1)
      linear_combination -h1
    · show 2 * x * -chebU x ((n : ℤ) - 1) + -1 * -chebU x ((n : ℤ) - 2) = -chebU x n
      linear_combination h2
    · show 1 * chebU x n + 0 * chebU x ((n : ℤ) - 1) = chebU x n
      ring
    · show 1 * -chebU x ((n : ℤ) - 1) + 0 * -chebU x ((n : ℤ) - 2) = -chebU x ((n : ℤ) - 1)
      ring

/-- The trace of the transfer matrix across `n` sites is twice the Chebyshev polynomial of
the first kind at `x`. -/
theorem trace_transfer_pow (x : R) (n : ℕ) :
    (transfer x ^ n).trace = 2 * (Chebyshev.T R n).eval x := by
  have hT : (Chebyshev.T R n).eval x = chebU x n - x * chebU x ((n : ℤ) - 1) := by
    rw [Chebyshev.T_eq_U_sub_X_mul_U]
    simp [chebU]
  have h := chebU_rec x (n : ℤ)
  rw [transfer_pow, Matrix.trace_fin_two_of]
  linear_combination -2 * hT - h

/-- The transfer matrix across any number of sites has determinant one. -/
theorem det_transfer_pow (x : R) (n : ℕ) : (transfer x ^ n).det = 1 := by
  have h : (transfer x).det = 1 := by simp [transfer, Matrix.det_fin_two]
  rw [Matrix.det_pow, h, one_pow]

/-- Three consecutive Chebyshev values of the second kind satisfy a quadratic identity. -/
theorem chebU_sq_sub_mul (x : R) (n : ℕ) :
    chebU x ((n : ℤ) + 1) ^ 2 - chebU x n * chebU x ((n : ℤ) + 2) = 1 := by
  -- read off the unit determinant of the transfer matrix across n + 2 sites
  have h := det_transfer_pow x (n + 2)
  rw [transfer_pow, Matrix.det_fin_two_of,
    show ((n + 2 : ℕ) : ℤ) - 1 = n + 1 by omega,
    show ((n + 2 : ℕ) : ℤ) - 2 = n by omega,
    show ((n + 2 : ℕ) : ℤ) = n + 2 by omega] at h
  linear_combination h

/-- The determinant of the periodic closure condition for a ring of `n` sites is
`2 - 2 T_n(x)`. -/
theorem det_transfer_pow_sub_one (x : R) (n : ℕ) :
    (transfer x ^ n - 1).det = 2 - 2 * (Chebyshev.T R n).eval x := by
  have key : ∀ A : Matrix (Fin 2) (Fin 2) R, (A - 1).det = A.det - A.trace + 1 := by
    intro A
    rw [Matrix.det_fin_two, Matrix.det_fin_two, Matrix.trace_fin_two]
    simp only [Matrix.sub_apply, Matrix.one_apply_eq,
      Matrix.one_apply_ne (show (0 : Fin 2) ≠ 1 by decide),
      Matrix.one_apply_ne (show (1 : Fin 2) ≠ 0 by decide)]
    ring
  rw [key, det_transfer_pow, trace_transfer_pow]
  ring

/-- Powers of the transfer matrix carry the first two amplitudes of a stationary state
along the chain. -/
theorem propagation {x : R} {ψ : ℕ → R} (hψ : IsStationary x ψ) (n : ℕ) :
    ![ψ (n + 1), ψ n] = transfer x ^ n *ᵥ ![ψ 1, ψ 0] := by
  have step : ∀ a b : R, transfer x *ᵥ ![a, b] = ![2 * x * a - b, a] := by
    intro a b
    ext i
    fin_cases i <;> simp [transfer, Matrix.mulVec, dotProduct, Fin.sum_univ_succ]
    ring
  induction n with
  | zero => simp
  | succ n ih =>
    have h : ψ (n + 1 + 1) + ψ n = 2 * x * ψ (n + 1) := hψ n
    rw [pow_succ', ← Matrix.mulVec_mulVec, ← ih, step, eq_sub_of_add_eq h]

/-- Every amplitude of a stationary state is a combination of the first two, with Chebyshev
values as coefficients. -/
theorem amplitude {x : R} {ψ : ℕ → R} (hψ : IsStationary x ψ) (n : ℕ) :
    ψ n = chebU x ((n : ℤ) - 1) * ψ 1 - chebU x ((n : ℤ) - 2) * ψ 0 := by
  have h := congrFun (propagation hψ n) 1
  rw [transfer_pow] at h
  simp [Matrix.mulVec, dotProduct, Fin.sum_univ_succ] at h
  linear_combination h

/-- Quantisation of the open chain: a nonzero stationary solution that vanishes at the
sites `0` and `N + 1` exists exactly when `U_N(x) = 0`. -/
theorem open_chain_quantisation [IsDomain R] (x : R) (N : ℕ) :
    (∃ ψ : ℕ → R, IsStationary x ψ ∧ ψ ≠ 0 ∧ ψ 0 = 0 ∧ ψ (N + 1) = 0) ↔
      chebU x N = 0 := by
  constructor
  · rintro ⟨ψ, hψ, hne, h0, hN⟩
    have a := amplitude hψ (N + 1)
    rw [hN, h0, show ((N + 1 : ℕ) : ℤ) - 1 = N by omega] at a
    have hprod : chebU x N * ψ 1 = 0 := by linear_combination -a
    rcases mul_eq_zero.mp hprod with h | h1
    · exact h
    · -- two vanishing neighbouring amplitudes would make the whole state vanish
      refine absurd (funext fun n => ?_) hne
      have b := amplitude hψ n
      rw [h1, h0] at b
      simpa using b
  · intro hU
    -- the Chebyshev values themselves form the standing wave
    refine ⟨fun n => chebU x ((n : ℤ) - 1), ?_, ?_, ?_, ?_⟩
    · intro n
      have h := chebU_rec x ((n : ℤ) + 1)
      rw [show (n : ℤ) + 1 - 1 = n by omega, show (n : ℤ) + 1 - 2 = n - 1 by omega] at h
      show chebU x (((n + 2 : ℕ) : ℤ) - 1) + chebU x ((n : ℤ) - 1)
        = 2 * x * chebU x (((n + 1 : ℕ) : ℤ) - 1)
      rw [show ((n + 2 : ℕ) : ℤ) - 1 = n + 1 by omega,
        show ((n + 1 : ℕ) : ℤ) - 1 = n by omega]
      linear_combination h
    · intro h
      have h1 := congrFun h 1
      simp [chebU] at h1
    · simp [chebU]
    · show chebU x (((N + 1 : ℕ) : ℤ) - 1) = 0
      rw [show ((N + 1 : ℕ) : ℤ) - 1 = N by omega]
      exact hU

end ChebyshevTransferMatrix
```

```lean
#print axioms ChebyshevTransferMatrix.trace_transfer_pow
-- 'ChebyshevTransferMatrix.trace_transfer_pow' depends on axioms: [propext, Classical.choice, Quot.sound]
#print axioms ChebyshevTransferMatrix.chebU_sq_sub_mul
-- 'ChebyshevTransferMatrix.chebU_sq_sub_mul' depends on axioms: [propext, Classical.choice, Quot.sound]
#print axioms ChebyshevTransferMatrix.det_transfer_pow_sub_one
-- 'ChebyshevTransferMatrix.det_transfer_pow_sub_one' depends on axioms: [propext, Classical.choice, Quot.sound]
#print axioms ChebyshevTransferMatrix.open_chain_quantisation
-- 'ChebyshevTransferMatrix.open_chain_quantisation' depends on axioms: [propext, Classical.choice, Quot.sound]
```

## The chain and its transfer matrix

Let $\psi_n$ be the amplitude on site $n$ of a chain with one orbital per site, equal hoppings between nearest neighbours only, and zero on-site energy. With the energy written as $2x$ in units of the hopping, the stationary equation is
$$\psi_{n+2}+\psi_n=2x\,\psi_{n+1},$$
which is `IsStationary x ψ`. The same equation in matrix form is
$$\begin{pmatrix}\psi_{n+2}\\ \psi_{n+1}\end{pmatrix}=M\begin{pmatrix}\psi_{n+1}\\ \psi_n\end{pmatrix},\qquad M=\begin{pmatrix}2x&-1\\1&0\end{pmatrix},$$
and $M$ is `transfer x`. Amplitudes and $x$ lie in a commutative ring `R`, so $x$ may be real, complex or an indeterminate.

Write $T_k$ and $U_k$ for the values at $x$ of the Chebyshev polynomials of the first and second kind; `chebU x k` is $U_k$. The index $k$ is an integer, with $U_0=1$, $U_{-1}=0$ and $U_{-2}=-1$. The central statement, `transfer_pow`, holds for every natural number $n$:
$$M^n=\begin{pmatrix}U_n&-U_{n-1}\\U_{n-1}&-U_{n-2}\end{pmatrix}.$$
Replacing $n$ by $n+2$ gives the version whose indices are all non-negative.

The model has one parameter and no interactions, disorder or alternating bonds. Within those limits it is the Hückel description of a linear polyene with equal bonds, and the open-chain condition below determines its π-orbital energies.

## Chebyshev entries by induction

Evaluating Mathlib's polynomial recurrence at $x$ gives `chebU_rec`: $U_k=2xU_{k-1}-U_{k-2}$. For $n=0$, the three starting values turn the claimed matrix into the identity. For the next power, multiply by $M$ on the left:
$$M\,M^n=\begin{pmatrix}2xU_n-U_{n-1}&-2xU_{n-1}+U_{n-2}\\U_n&-U_{n-1}\end{pmatrix}
=\begin{pmatrix}U_{n+1}&-U_n\\U_n&-U_{n-1}\end{pmatrix}.$$
The top row uses the recurrence at $k=n+1$ and $k=n$; the bottom row is the old top row. In Lean, `pow_succ'` splits off the left factor, and the four entries are checked separately, the top two by `linear_combination` from the recurrences `h1` and `h2`.

## Trace, determinant and the closed ring

The trace is $U_n-U_{n-2}$. Substituting $U_{n-2}=2xU_{n-1}-U_n$ and using $T_n=U_n-xU_{n-1}$ gives
$$\operatorname{tr}M^n=2U_n-2xU_{n-1}=2T_n,$$
the content of `trace_transfer_pow`.

Since $\det M=2x\cdot0-(-1)\cdot1=1$, every power has determinant one (`det_transfer_pow`). Reading this off the entries of $M^{n+2}$ yields `chebU_sq_sub_mul`:
$$U_{n+1}^2-U_nU_{n+2}=1.$$

For any $2\times2$ matrix $A$, expansion gives $\det(A-1)=\det A-\operatorname{tr}A+1$; this is `key` in the proof of `det_transfer_pow_sub_one`. With $A=M^n$,
$$\det(M^n-1)=2-2T_n.$$
An amplitude pair that returns to itself after $n$ sites is a vector fixed by $M^n$, so over a field this determinant vanishes exactly when a nonzero periodic solution exists. The theorem itself supplies the determinant.

## Standing waves between fixed ends

Applying $M$ repeatedly carries $(\psi_1,\psi_0)$ to $(\psi_{n+1},\psi_n)$, which `propagation` proves by induction. The second component, read by `amplitude`, is
$$\psi_n=U_{n-1}\psi_1-U_{n-2}\psi_0.$$

An open chain with sites $1,\dots,N$ has $\psi_0=\psi_{N+1}=0$. The theorem `open_chain_quantisation` says that a nonzero solution with these end values exists exactly when $U_N=0$. The theorem assumes that `R` is an integral domain, meaning that $1\neq0$ and that a product vanishes only if one of its factors does, as for real or complex amplitudes.

Given such a solution, the amplitude formula at $N+1$ reads $0=U_N\psi_1$. If $\psi_1$ were zero, then both starting amplitudes would vanish and so would every $\psi_n$, a contradiction. Hence $U_N=0$.

Conversely, suppose $U_N=0$ and take $\psi_n=U_{n-1}$. The recurrence makes it stationary, $\psi_0=U_{-1}=0$ and $\psi_{N+1}=U_N=0$, while $\psi_1=U_0=1$ shows that it is nonzero. The scale of this standing wave is set by $\psi_1=1$, not by normalisation. For $N=0$ the condition would be $1=0$, so no such state exists.
